import Mathlib

/-!
# Estimating a diffusivity from kinetic Monte Carlo trajectories

A defect jumps in dd dimensions at Poisson-distributed times. Its jumps are independent, with fixed length a, zero mean and isotropic second moments. NN independent trajectories each last a time tt and contain n jumps on average. Dd is the diffusivity, and SS is the sum of the NN squared end-point displacements.

For long trajectories, each displacement R is taken as Gaussian, with density (4π·Dd·tt)^(−dd/2)·exp(−R²/(4·Dd·tt)).

For finite durations, each trajectory is divided into KK equal, non-overlapping intervals. The NN·KK squared interval displacements are independent, each with mean a²·n/KK and variance a⁴·(2(n/KK)²/dd + n/KK). Their sum divided by 2·dd·tt·NN estimates the diffusivity.

The density and these moments are taken as given. In the theorems, all variables are positive reals.
-/

open Real

namespace EstimatingADiffusivityFromKineticMonte

/-- The derivative of the Gaussian end-point log-likelihood −(dd·NN/2)·log(4π·Dd·tt) − SS/(4·Dd·tt) with respect to the diffusivity Dd equals dd·NN/(2·Dd²) times the difference between the end-point estimate SS/(2·dd·tt·NN) and Dd. -/
theorem gaussian_log_likelihood_deriv_diffusivity (Dd tt dd NN SS : ℝ) (hDd : 0 < Dd) (htt : 0 < tt) (hdd : 0 < dd) (hNN : 0 < NN)
    (hSS : 0 < SS) :
    deriv (fun Dd ↦ (-dd) * NN / 2 * log (4 * π * Dd * tt) - SS / (4 * Dd * tt)) Dd = dd * NN / (2 * Dd ^ 2) * (SS / (2 * dd * tt * NN) - Dd) := by
  have hder : HasDerivAt (fun Dd ↦ (-dd) * NN / 2 * log (4 * π * Dd * tt) - SS / (4 * Dd * tt)) _ Dd :=
    (((((hasDerivAt_id' _).const_mul (4 * π)).mul_const tt).log (by positivity)).const_mul ((-dd) * NN / 2)).fun_sub ((hasDerivAt_const _ SS).fun_div (((hasDerivAt_id' _).const_mul 4).mul_const tt) (by positivity))
  rw [hder.deriv]
  field_simp
  ring

/-- The relative variance of the diffusivity estimate with KK intervals per trajectory, written as the variance of the sum of the NN·KK squared displacements over its squared mean (a⁴ cancelled), simplifies to 2/(dd·NN·KK) + 1/(NN·n). -/
theorem relative_variance_with_intervals_simplifies (n dd NN KK : ℝ) (hn : 0 < n) (hdd : 0 < dd) (hNN : 0 < NN) (hKK : 0 < KK) :
    NN * KK * (2 * (n / KK) ^ 2 / dd + n / KK) / (NN * n) ^ 2 = 2 / (dd * NN * KK) + 1 / (NN * n) := by
  field_simp

end EstimatingADiffusivityFromKineticMonte
